import Mathlib

/-!
# Temperature dependence of the trap emission rate in DLTS

In deep-level transient spectroscopy (DLTS), a discrete trap level emits electrons at the rate eₙ(T) = A·T²·exp(−E/(kT)), with constant prefactor A and constant apparent activation energy E. In the theorems, Ts is the absolute temperature T, Es is E, ks is Boltzmann's constant k, and As is A. All are taken to be positive, and log is the natural logarithm. The temperature scale θ(T) = kT²/(E + 2kT) sets the width of a DLTS peak: with θ held constant across the peak, the full width at half maximum is proportional to θ at the peak temperature. Both derivatives below are taken with respect to the temperature Ts, with the other quantities fixed.
-/

open Real

namespace TemperatureDependenceOfTheTrapEmission

/-- The derivative of the logarithm of the emission rate eₙ = A·T²·exp(−E/(kT)) with respect to temperature is (E + 2kT)/(kT²), which is 1/θ(T). -/
theorem deriv_log_emission_rate_eq_inverse_temperature_scale (Ts Es ks As : ℝ) (hTs : 0 < Ts) (hEs : 0 < Es) (hks : 0 < ks) (hAs : 0 < As) :
    deriv (fun Ts ↦ log (As * Ts ^ 2 * exp ((-Es) / (ks * Ts)))) Ts = (Es + 2 * ks * Ts) / (ks * Ts ^ 2) := by
  have hder : HasDerivAt (fun Ts ↦ log (As * Ts ^ 2 * exp ((-Es) / (ks * Ts)))) _ Ts :=
    ((((hasDerivAt_id' _).fun_pow 2).const_mul As).fun_mul ((hasDerivAt_const _ (-Es)).fun_div ((hasDerivAt_id' _).const_mul ks) (by positivity)).exp).log (by positivity)
  rw [hder.deriv]
  field_simp
  ring

/-- The derivative of the temperature scale θ(T) = kT²/(E + 2kT) with respect to temperature is 2kT(E + kT)/(E + 2kT)². -/
theorem deriv_temperature_scale (Ts Es ks : ℝ) (hTs : 0 < Ts) (hEs : 0 < Es) (hks : 0 < ks) :
    deriv (fun Ts ↦ ks * Ts ^ 2 / (Es + 2 * ks * Ts)) Ts = 2 * ks * Ts * (Es + ks * Ts) / (Es + 2 * ks * Ts) ^ 2 := by
  have hder : HasDerivAt (fun Ts ↦ ks * Ts ^ 2 / (Es + 2 * ks * Ts)) _ Ts :=
    (((hasDerivAt_id' _).fun_pow 2).const_mul ks).fun_div (((hasDerivAt_id' _).const_mul (2 * ks)).const_add Es) (by positivity)
  rw [hder.deriv]
  ring

end TemperatureDependenceOfTheTrapEmission
